import Mathlib

/-!
# Shear on surface cracks and ball-on-ring stresses in a brittle die

A die in plane stress has surface cracks of depth d under normal stress p (mode I, geometry factor Ys) and shear stress q (mode III). With Young's modulus Es and Poisson's ratio v, the energy release rates are G_I = (1−v²)Ys²p²πd/Es and G_III = (1+v)q²πd/Es. A crack starts when G_I + ls·G_III, with shear weight ls, reaches the fracture energy. The squared effective stress is p² + bs·q², where bs = ls/((1−v)Ys²). Under uniaxial stress, u = sin²θ, with θ between crack normal and stress axis.

In the ball-on-ring test, a simply supported circular Kirchhoff plate of thickness t carries load P uniformly over a central circle. In units of that circle's radius, x is radial position and et the support radius. Tensile-face stresses, in units of 3P/(2πt²), are g0 (centre), gri and gti (radial and hoop, inside the circle), gro and gto (likewise, outside).
-/

open Real

namespace ShearOnSurfaceCracksAndBall

/-- The weighted energy release rate G_I + ls·G_III, divided by (1−v²)Ys²πd/Es, equals the squared effective stress p² + ls·q²/((1−v)Ys²). -/
theorem normalized_energy_release_rate_eq_effective_stress_sq (p q d Es Ys ls v : ℝ) (hp : 0 < p) (hq : 0 < q) (hd : 0 < d) (hEs : 0 < Es)
    (hYs : 0 < Ys) (hls : 0 < ls) (hv : 0 < v) (hne : (1 - v ^ 2) * Ys ^ 2 * π * d / Es ≠ 0)
    (hne1 : (1 - v) * Ys ^ 2 ≠ 0) :
    ((1 - v ^ 2) * Ys ^ 2 * p ^ 2 * π * d / Es + ls * (1 + v) * q ^ 2 * π * d / Es) / ((1 - v ^ 2) * Ys ^ 2 * π * d / Es) = p ^ 2 + ls * q ^ 2 / ((1 - v) * Ys ^ 2) := by
  grind

/-- Under uniaxial stress, the squared ratio of effective to applied stress is (1−u)(1−(1−bs)u). One minus this expression factors as u(2−bs−(1−bs)u). -/
theorem one_sub_uniaxial_effective_stress_ratio_sq_factors (bs u : ℝ) (hbs : 0 < bs) (hu : 0 < u) :
    1 - (1 - u) * (1 - (1 - bs) * u) = u * (2 - bs - (1 - bs) * u) := by
  ring

/-- The inner and outer expressions for the radial stress in the plate agree at the edge of the loaded circle, x = 1. -/
theorem radial_stress_matches_at_load_circle_edge (et v : ℝ) (het : 0 < et) (hv : 0 < v) :
    (1 + v) * log et + 1 - (1 - v) / (4 * et ^ 2) - (3 + v) * 1 ^ 2 / 4 = (1 + v) * log (et / 1) + (1 - v) * (1 / 1 ^ 2 - 1 / et ^ 2) / 4 := by
  ring

/-- The inner and outer expressions for the hoop stress in the plate agree at the edge of the loaded circle, x = 1. -/
theorem hoop_stress_matches_at_load_circle_edge (et v : ℝ) (het : 0 < et) (hv : 0 < v) :
    (1 + v) * log et + 1 - (1 - v) / (4 * et ^ 2) - (1 + 3 * v) * 1 ^ 2 / 4 = (1 + v) * log (et / 1) + (1 - v) * (1 - (1 / 1 ^ 2 + 1 / et ^ 2) / 4) := by
  ring

/-- The outer expression for the radial stress is zero at the support ring, x = et. The equation is written with 1 added to both sides. -/
theorem radial_stress_vanishes_at_support_ring (et v : ℝ) (het : 0 < et) (hv : 0 < v) :
    (1 + v) * log (et / et) + (1 - v) * (1 / et ^ 2 - 1 / et ^ 2) / 4 + 1 = 1 := by
  norm_num

/-- Inside the loaded circle, the dimensionless hoop stress minus the dimensionless radial stress equals (1−v)x²/2. -/
theorem hoop_minus_radial_stress_inside_load_circle (x et v g0 gri gti : ℝ) (hx : 0 < x) (het : 0 < et) (hv : 0 < v)
    (eg0 : g0 = (1 + v) * log et + 1 - (1 - v) / (4 * et ^ 2))
    (egri : gri = g0 - (3 + v) * x ^ 2 / 4) (egti : gti = g0 - (1 + 3 * v) * x ^ 2 / 4) :
    gti - gri = (1 - v) * x ^ 2 / 2 := by
  subst egti egri eg0
  ring

/-- Outside the loaded circle, the dimensionless hoop stress minus the dimensionless radial stress equals (1−v)(1−1/(2x²)). -/
theorem hoop_minus_radial_stress_outside_load_circle (x et v gro gto : ℝ) (hx : 0 < x) (het : 0 < et) (hv : 0 < v)
    (egro : gro = (1 + v) * log (et / x) + (1 - v) * (1 / x ^ 2 - 1 / et ^ 2) / 4)
    (egto : gto = (1 + v) * log (et / x) + (1 - v) * (1 - (1 / x ^ 2 + 1 / et ^ 2) / 4)) :
    gto - gro = (1 - v) * (1 - 1 / (2 * x ^ 2)) := by
  subst egto egro
  ring

end ShearOnSurfaceCracksAndBall
